import Mathlib

/-!
# Bennett acceptance ratio: likelihood derivatives and a vacancy model

A classical system at inverse temperature β is switched in independent runs, n_F times from A to B (forward) and n_R times back (reverse). Here w is β times the work done on the system, negated for reverse runs; th is a trial value of β(F_B − F_A); Mm = ln(n_F/n_R). Put f(x) = 1/(1 + eˣ) and x = Mm + w − th. Given the Crooks relation, a pooled value w comes from a forward run with probability f(−x), from a reverse run with probability f(x). Each run contributes the logarithm of its probability to the log-likelihood.

In an Einstein model of aluminium, each atom is held by twelve springs of stiffness ka. Creating a vacancy (state B) lowers each of its twelve neighbours' stiffness along the bond from 4·ka to 3·ka and shifts its well minimum by dl towards the vacancy; u is a neighbour's displacement in that direction.
-/

open Real

namespace BennettAcceptanceRatioLikelihoodDerivativesAnd

/-- The probabilities f(x) and f(−x) that a pooled work value comes from a reverse or a forward run add up to one. -/
theorem reverse_and_forward_probabilities_sum_to_one (x : ℝ) :
    1 / (1 + exp x) + 1 / (1 + exp (-x)) = 1 := by
  simp only [Real.exp_add, Real.exp_sub, Real.exp_neg]
  field_simp
  ring

/-- With x = Mm + w − th, the derivative of a forward run's log-likelihood term ln f(−x) with respect to th is −f(x). -/
theorem deriv_forward_log_likelihood_term (w th Mm : ℝ) :
    deriv (fun th ↦ log (1 / (1 + exp (-(Mm + w - th))))) th = (-1) / (1 + exp (Mm + w - th)) := by
  have hder : HasDerivAt (fun th ↦ log (1 / (1 + exp (-(Mm + w - th))))) _ th :=
    ((hasDerivAt_const _ 1).fun_div (((hasDerivAt_id' _).const_sub (Mm + w)).fun_neg.exp.const_add 1) (by positivity)).log (by positivity)
  rw [hder.deriv]
  simp only [Real.exp_add, Real.exp_sub, Real.exp_neg]
  field_simp
  ring

/-- With x = Mm + w − th, the derivative of a reverse run's log-likelihood term ln f(x) with respect to th is f(−x). -/
theorem deriv_reverse_log_likelihood_term (w th Mm : ℝ) :
    deriv (fun th ↦ log (1 / (1 + exp (Mm + w - th)))) th = 1 / (1 + exp (-(Mm + w - th))) := by
  have hder : HasDerivAt (fun th ↦ log (1 / (1 + exp (Mm + w - th)))) _ th :=
    ((hasDerivAt_const _ 1).fun_div (((hasDerivAt_id' _).const_sub (Mm + w)).exp.const_add 1) (by positivity)).log (by positivity)
  rw [hder.deriv]
  simp only [Real.exp_add, Real.exp_sub, Real.exp_neg]
  field_simp
  ring

/-- At fixed displacement u, one neighbour's elastic energy along the bond with the vacancy, 3·ka·(u − dl)²/2, minus that in the perfect crystal, 2·ka·u², equals one twelfth of 72·ka·dl² minus ka·(u + 3·dl)²/2. -/
theorem neighbour_energy_change_completed_square (ka dl u : ℝ) (hka : 0 < ka) (hdl : 0 < dl) :
    3 * ka * (u - dl) ^ 2 / 2 - 2 * ka * u ^ 2 = 72 * ka * dl ^ 2 / 12 - ka * (u + 3 * dl) ^ 2 / 2 := by
  ring

end BennettAcceptanceRatioLikelihoodDerivativesAnd
